import Mathlib

/-!
# Steady coverage of a polyether suppressor held on copper by adsorbed chloride

A polyether adsorbs on copper only on top of chloride. Sites are identical and independent; each takes one chloride ion and, on it, one chain, which blocks the ion's desorption. Both steps follow mass action in an ideal dilute solution at fixed concentrations, temperature and potential. Copper growth leaves the adsorbates undisturbed.

k1 and k2 are the binding constants (adsorption over desorption rate constant) of chloride and polyether. x is k1 times the chloride concentration; y is k2 times the polyether concentration. With Q = 1 + x + xy, the theorems take as given the steady polyether coverage θ_P = xy/Q and total chloride coverage θ_Cl = (x + xy)/Q. The high-chloride limit of θ_P is θ_max = y/(1 + y). t is a prescribed polyether coverage; pa and pb are two polyether concentrations.
-/

open Real

namespace SteadyCoverageOfAPolyetherSuppressor

/-- For positive x and y, the derivative of the polyether coverage θ_P with respect to x at fixed y is y/Q². -/
theorem polyether_coverage_derivative_in_chloride (x y : ℝ) (hx : 0 < x) (hy : 0 < y) :
    deriv (fun x ↦ x * y / (1 + x + x * y)) x = y / (1 + x + x * y) ^ 2 := by
  have hder : HasDerivAt (fun x ↦ x * y / (1 + x + x * y)) _ x :=
    ((hasDerivAt_id' _).mul_const y).fun_div (((hasDerivAt_id' _).const_add 1).fun_add ((hasDerivAt_id' _).mul_const y)) (by positivity)
  rw [hder.deriv]
  ring

/-- For positive x and y, the polyether coverage equals θ_max · u/(1 + u) with u = x(1 + y), a Langmuir isotherm in chloride. -/
theorem polyether_coverage_is_langmuir_in_chloride (x y : ℝ) (hx : 0 < x) (hy : 0 < y) :
    x * y / (1 + x + x * y) = y / (1 + y) * x * (1 + y) / (1 + x * (1 + y)) := by
  field_simp
  ring

/-- At x = 1/(1 + y), the polyether coverage is half of θ_max. -/
theorem polyether_coverage_at_half_maximum_point (y : ℝ) (hy : 0 < y) :
    1 / (1 + y) * y / (1 + 1 / (1 + y) + 1 / (1 + y) * y) = y / (2 * (1 + y)) := by
  field_simp
  ring

/-- At x = 1/(1 + y), the total chloride coverage is 1/2. -/
theorem chloride_covers_half_of_sites_at_half_maximum_point (y : ℝ) (hy : 0 < y) :
    (1 / (1 + y) + 1 / (1 + y) * y) / (1 + 1 / (1 + y) + 1 / (1 + y) * y) = 1 / 2 := by
  field_simp
  ring

/-- At x = 1/[9(1 + y)], the polyether coverage is one tenth of θ_max. -/
theorem polyether_coverage_one_tenth_of_maximum (y : ℝ) (hy : 0 < y) :
    1 / (9 * (1 + y)) * y / (1 + 1 / (9 * (1 + y)) + 1 / (9 * (1 + y)) * y) = y / (10 * (1 + y)) := by
  field_simp
  ring

/-- At x = 9/(1 + y), the polyether coverage is nine tenths of θ_max. -/
theorem polyether_coverage_nine_tenths_of_maximum (y : ℝ) (hy : 0 < y) :
    9 / (1 + y) * y / (1 + 9 / (1 + y) + 9 / (1 + y) * y) = 9 * y / (10 * (1 + y)) := by
  field_simp
  ring

/-- For positive y and t, substituting x = t/[y(1 − t) − t] into θ_P gives the prescribed coverage t, provided that y(1 − t) − t and the resulting Q are nonzero. -/
theorem chloride_level_for_prescribed_coverage (y t : ℝ) (hy : 0 < y) (ht : 0 < t)
    (hne : 1 + t / (y * (1 - t) - t) + t / (y * (1 - t) - t) * y ≠ 0)
    (hne1 : y * (1 - t) - t ≠ 0) :
    t / (y * (1 - t) - t) * y / (1 + t / (y * (1 - t) - t) + t / (y * (1 - t) - t) * y) = t := by
  grind

/-- For positive x and y, the polyether coverage equals z/(1 + z) with z = xy/(1 + x), a Langmuir isotherm in polyether. -/
theorem polyether_coverage_is_langmuir_in_polyether (x y : ℝ) (hx : 0 < x) (hy : 0 < y) :
    x * y / (1 + x) / (1 + x * y / (1 + x)) = x * y / (1 + x + x * y) := by
  field_simp

/-- For positive x, polyether covers half of all sites at y = 1 + 1/x. -/
theorem polyether_level_for_half_coverage (x : ℝ) (hx : 0 < x) :
    x * (1 + 1 / x) / (1 + x + x * (1 + 1 / x)) = 1 / 2 := by
  field_simp
  ring

/-- For positive x and y, x times the derivative of the polyether coverage θ_P with respect to x at fixed y equals xy/Q². -/
theorem polyether_coverage_response_to_log_chloride (x y : ℝ) (hx : 0 < x) (hy : 0 < y) :
    x * deriv (fun x ↦ x * y / (1 + x + x * y)) x = x * y / (1 + x + x * y) ^ 2 := by
  have hder : HasDerivAt (fun x ↦ x * y / (1 + x + x * y)) _ x :=
    ((hasDerivAt_id' _).mul_const y).fun_div (((hasDerivAt_id' _).const_add 1).fun_add ((hasDerivAt_id' _).mul_const y)) (by positivity)
  rw [hder.deriv]
  ring

/-- For positive x and y, y times the derivative of the total chloride coverage θ_Cl with respect to y at fixed x equals xy/Q². -/
theorem chloride_coverage_response_to_log_polyether (x y : ℝ) (hx : 0 < x) (hy : 0 < y) :
    y * deriv (fun y ↦ (x + x * y) / (1 + x + x * y)) y = x * y / (1 + x + x * y) ^ 2 := by
  have hder : HasDerivAt (fun y ↦ (x + x * y) / (1 + x + x * y)) _ y :=
    (((hasDerivAt_id' _).const_mul x).const_add x).fun_div (((hasDerivAt_id' _).const_mul x).const_add (1 + x)) (by positivity)
  rw [hder.deriv]
  ring

/-- Let s_A = k1(1 + k2·pa) and s_B = k1(1 + k2·pb) be the reciprocals of the chloride concentrations that give half of θ_max at two different polyether concentrations pa and pb. Then (pb·s_A − pa·s_B)/(pb − pa) equals the chloride binding constant k1. -/
theorem chloride_binding_constant_from_two_half_maximum_points (k1 k2 pa pb : ℝ) (hk1 : 0 < k1) (hk2 : 0 < k2) (hpa : 0 < pa) (hpb : 0 < pb)
    (hne : pb - pa ≠ 0) :
    (pb * k1 * (1 + k2 * pa) - pa * k1 * (1 + k2 * pb)) / (pb - pa) = k1 := by
  field_simp
  ring

end SteadyCoverageOfAPolyetherSuppressor
